import Mathlib

/-!
# Relaxing polishing pad under a level coupon: release, re-entry and the settled state

A flat, level coupon of length L is held at constant depth d in a pad sliding beneath it at speed V. Each pad element acts independently, as a spring of stiffness k (pressure per compression) in parallel with a Maxwell branch: a spring of stiffness r·k in series with a dashpot, with relaxation time T. The same elements return after a time t_f free of load.

u = L/(2VT); the load's shift toward the leading edge on a fresh pad is proportional to r·(u·cosh u − sinh u), over a positive denominator. ee = exp(−L/(VT)) is the decay factor of the branch pressure during one pass. rn is the branch pressure just after the n-th entry, divided by k·d, and rinf its settled value. we is the compression just after release, divided by d. gg = exp(−t_f/((1+r)T)) is the fraction of that compression left at the next entry.
-/

open Real

namespace RelaxingPolishingPadUnderALevel

/-- For u > 0, the derivative of u·cosh u − sinh u with respect to u is u·sinh u. -/
theorem deriv_shift_numerator_factor (u : ℝ) (hu : 0 < u) :
    deriv (fun u ↦ u * cosh u - sinh u) u = u * sinh u := by
  have hder : HasDerivAt (fun u ↦ u * cosh u - sinh u) _ u :=
    ((hasDerivAt_id' _).fun_mul (hasDerivAt_id' _).cosh).fun_sub (hasDerivAt_id' _).sinh
  rw [hder.deriv]
  ring

/-- With the compression we = (r − rn·ee)/(1 + r) just after release, the total pressure on the pad element, in units of k·d, is zero. -/
theorem total_pressure_zero_after_release (r ee rn we : ℝ) (hr : 0 < r) (hee : 0 < ee) (hrn : 0 < rn)
    (ewe : we = (r - rn * ee) / (1 + r)) :
    we + rn * ee + r * (we - 1) = 0 := by
  subst ewe
  field_simp
  ring

/-- With we = (r − rn·ee)/(1 + r), the scaled branch pressure just after the next entry, r − (1 + r)·gg·we, equals r·(1 − gg) + gg·ee·rn. -/
theorem branch_pressure_after_next_entry (r gg ee rn we : ℝ) (hr : 0 < r) (hgg : 0 < gg) (hee : 0 < ee) (hrn : 0 < rn)
    (ewe : we = (r - rn * ee) / (1 + r)) :
    r - (1 + r) * gg * we = r * (1 - gg) + gg * ee * rn := by
  subst ewe
  field_simp
  ring

/-- The value rinf = r·(1 − gg)/(1 − gg·ee) is a fixed point of the pass-to-pass relation that takes rn to r·(1 − gg) + gg·ee·rn. -/
theorem settled_branch_pressure_is_fixed_point (r gg ee rinf : ℝ) (hr : 0 < r) (hgg : 0 < gg) (hee : 0 < ee) (hne : 1 - gg * ee ≠ 0)
    (erinf : rinf = r * (1 - gg) / (1 - gg * ee)) :
    r * (1 - gg) + gg * ee * rinf = rinf := by
  subst erinf
  field_simp
  ring

/-- For rinf = r·(1 − gg)/(1 − gg·ee), the relative reduction from the fresh-pad value r, 1 − rinf/r, equals gg·(1 − ee)/(1 − gg·ee). -/
theorem relative_reduction_of_settled_branch_pressure (r gg ee rinf : ℝ) (hr : 0 < r) (hgg : 0 < gg) (hee : 0 < ee) (hne : 1 - gg * ee ≠ 0)
    (erinf : rinf = r * (1 - gg) / (1 - gg * ee)) :
    1 - rinf / r = gg * (1 - ee) / (1 - gg * ee) := by
  subst erinf
  field_simp
  ring

end RelaxingPolishingPadUnderALevel
